import Mathlib

/-!
# Dilation and density averaging in the uniform electron gas

Electrons in a neutralising background have kinetic and Coulomb energy. The density parameters s and sp are values of r_s, the radius in effective Bohr radii of a disc or sphere holding one electron on average. A state at s has kinetic energy t1 and potential energy u1 per electron, both taken positive in the first theorem. Dilating it by sp/s gives a state at sp and multiplies these energies by (s/sp)² and s/sp.

The second theorem concerns an assumed two-dimensional model whose pair distribution function mixes that of free electrons, with weight 1 − p, and that of an empty disc, with weight p(s) = s/(s + sg). Here sg is a positive model parameter. In the pair distribution function averaged over density parameters from 0 to s, the disc has weight p̄(s) = 1 − (sg/s) log(1 + s/sg), with log the natural logarithm.
-/

open Real

namespace DilationAndDensityAveragingInThe

/-- For positive s, sp, t1 and u1, sp² times the energy per electron of the state dilated from s to sp equals s² times the original energy t1 + u1, plus (sp − s)·s·u1. -/
theorem scaled_energy_of_dilated_state (s sp t1 u1 : ℝ) (hs : 0 < s) (hsp : 0 < sp) (ht1 : 0 < t1) (hu1 : 0 < u1) :
    sp ^ 2 * ((s / sp) ^ 2 * t1 + s / sp * u1) = s ^ 2 * (t1 + u1) + (sp - s) * s * u1 := by
  field_simp
  ring

/-- For positive s and sg, the derivative with respect to s of s·p̄(s), the density parameter times the averaged empty-disc weight, equals the weight p(s) = s/(s + sg). -/
theorem deriv_s_mul_averaged_weight_eq_weight (s sg : ℝ) (hs : 0 < s) (hsg : 0 < sg) :
    deriv (fun s ↦ s * (1 - sg / s * log (1 + s / sg))) s = s / (s + sg) := by
  have hder : HasDerivAt (fun s ↦ s * (1 - sg / s * log (1 + s / sg))) _ s :=
    (hasDerivAt_id' _).fun_mul ((((hasDerivAt_const _ sg).fun_div (hasDerivAt_id' _) (by positivity)).fun_mul ((((hasDerivAt_id' _).div_const sg).const_add 1).log (by positivity))).const_sub 1)
  rw [hder.deriv]
  field_simp
  ring

end DilationAndDensityAveragingInThe
